import Mathlib

/-!
# Optimum underlap of a transistor with a graded extension resistance

A transistor has underlap x, the distance from each gate edge to the source or drain. Its delay is τ = RC, with C = C₀+c/x. The two extensions are ohmic with constant mobility, and their hole density decays exponentially over a length λ, so R = R₀+rλ(exp(x/λ)−1). Here r is their combined resistance per unit length at the source or drain edge; R₀, C₀, r and c are positive constants. Uniform extensions have the optimum underlap x₀ = √(R₀c/(rC₀)).

The theorems use u = x/x₀, k = √(rc/(R₀C₀)) and ep = x₀/λ. The scaled delay τ/(R₀C₀) is F(u) = [1+k(exp(ep·u)−1)/ep](1+k/u). Gu is the value of the auxiliary function G(u) = u(u+k)exp(ep·u)−1−k(exp(ep·u)−1)/ep, whose expansion to first order in ep is u²−1+ep(u³+ku²/2). The symbol d is the coefficient in a trial underlap u = 1+d·ep.
-/

open Real

namespace OptimumUnderlapOfATransistorWith

/-- For positive u, k and ep, the derivative of the scaled delay F with respect to the scaled underlap u is k·G(u)/u². -/
theorem scaled_delay_derivative (u k ep Gu : ℝ) (hu : 0 < u) (hk : 0 < k) (hep : 0 < ep)
    (eGu : Gu = u * (u + k) * exp (ep * u) - 1 - k * (exp (ep * u) - 1) / ep) :
    deriv (fun u ↦ (1 + k * (exp (ep * u) - 1) / ep) * (1 + k / u)) u = k * Gu / u ^ 2 := by
  subst eGu
  have hder : HasDerivAt (fun u ↦ (1 + k * (exp (ep * u) - 1) / ep) * (1 + k / u)) _ u :=
    ((((((hasDerivAt_id' _).const_mul ep).exp.sub_const 1).const_mul k).div_const ep).const_add 1).fun_mul (((hasDerivAt_const _ k).fun_div (hasDerivAt_id' _) (by positivity)).const_add 1)
  rw [hder.deriv]
  field_simp
  ring

/-- For positive k and ep, the auxiliary function G takes the value −1 at u = 0. -/
theorem auxiliary_function_at_zero_underlap_eq_neg_one (k ep : ℝ) (hk : 0 < k) (hep : 0 < ep) :
    0 * (0 + k) * exp (ep * 0) - 1 - k * (exp (ep * 0) - 1) / ep = -1 := by
  norm_num

/-- For positive u, k and ep, the derivative of G with respect to the scaled underlap u is u·exp(ep·u)·[2 + ep(u + k)]. -/
theorem auxiliary_function_derivative (u k ep : ℝ) (hu : 0 < u) (hk : 0 < k) (hep : 0 < ep) :
    deriv (fun u ↦ u * (u + k) * exp (ep * u) - 1 - k * (exp (ep * u) - 1) / ep) u = u * exp (ep * u) * (2 + ep * (u + k)) := by
  have hder : HasDerivAt (fun u ↦ u * (u + k) * exp (ep * u) - 1 - k * (exp (ep * u) - 1) / ep) _ u :=
    ((((hasDerivAt_id' _).fun_mul ((hasDerivAt_id' _).add_const k)).fun_mul ((hasDerivAt_id' _).const_mul ep).exp).sub_const 1).fun_sub (((((hasDerivAt_id' _).const_mul ep).exp.sub_const 1).const_mul k).div_const ep)
  rw [hder.deriv]
  field_simp
  ring

/-- For positive k and d, the expression u² − 1 + ep(u³ + ku²/2), taken along u = 1 + d·ep, has the derivative 2d + 1 + k/2 with respect to ep at ep = 0. -/
theorem truncated_auxiliary_function_slope_along_trial_underlap (k d : ℝ) (hk : 0 < k) (hd : 0 < d) :
    deriv (fun ep ↦ (1 + d * ep) ^ 2 - 1 + ep * ((1 + d * ep) ^ 3 + k * (1 + d * ep) ^ 2 / 2)) 0 = 2 * d + 1 + k / 2 := by
  have hder : HasDerivAt (fun ep ↦ (1 + d * ep) ^ 2 - 1 + ep * ((1 + d * ep) ^ 3 + k * (1 + d * ep) ^ 2 / 2)) _ 0 :=
    (((((hasDerivAt_id' _).const_mul d).const_add 1).fun_pow 2).sub_const 1).fun_add ((hasDerivAt_id' _).fun_mul (((((hasDerivAt_id' _).const_mul d).const_add 1).fun_pow 3).fun_add ((((((hasDerivAt_id' _).const_mul d).const_add 1).fun_pow 2).const_mul k).div_const 2)))
  rw [hder.deriv]
  ring

end OptimumUnderlapOfATransistorWith
